import Mathlib

/-!
# Error recursions and variance cost of a double-EWMA controller

A run-to-run controller steers a drifting process to the target Tg. Run tt has output al + del0·tt + bt·u + wn, with intercept al, drift per run del0, true gain bt, noise wn and recipe u = (Tg − aold − Dold)/bm, where bm is the model gain. The error err is output minus Tg. With weights L1 and L2 it updates the intercept estimate aold to anew and the drift estimate Dold to Dnew. These parameters, old estimates, tt and wn are taken positive.

Effective weights are pp = L1·bt/bm and qq = L2·bt/bm, also written p and q. xold is wn − err, and xnew its counterpart for run tt + 1; vold and vnew are bt/bm times the drift estimate, minus del0.

G and G1 are the given long-run ratios of output to noise variance for double and single EWMA under uncorrelated noise; dG is the claimed difference.
-/

open Real

namespace ErrorRecursionsAndVarianceCostOf

/-- One controller update turns xold into xnew = (1 − pp − qq)·xold + vold + (pp + qq)·wn. The drift del0 enters this recursion only through xold and vold. -/
theorem predetermined_error_recursion (bt bm L1 L2 aold Dold Tg al del0 tt wn pp qq vold err Dnew anew xnew xold : ℝ)
    (hbt : 0 < bt) (hbm : 0 < bm) (hL1 : 0 < L1) (hL2 : 0 < L2) (haold : 0 < aold)
    (hDold : 0 < Dold) (hTg : 0 < Tg) (hal : 0 < al) (hdel0 : 0 < del0) (htt : 0 < tt)
    (hwn : 0 < wn) (epp : pp = L1 * bt / bm) (eqq : qq = L2 * bt / bm)
    (evold : vold = bt * Dold / bm - del0)
    (eerr : err = al + del0 * tt - Tg + bt * (Tg - aold - Dold) / bm + wn)
    (eDnew : Dnew = Dold + L2 * err) (eanew : anew = aold + Dold + L1 * err)
    (exnew : xnew = bt * (anew + Dnew - Tg) / bm + Tg - al - del0 * (tt + 1))
    (exold : xold = bt * (aold + Dold - Tg) / bm + Tg - al - del0 * tt) :
    xnew = (1 - pp - qq) * xold + vold + (pp + qq) * wn := by
  subst exold exnew eanew eDnew eerr evold eqq epp
  ring

/-- One controller update turns the error of the scaled drift estimate, vold, into vnew = −qq·xold + vold + qq·wn. -/
theorem scaled_drift_estimate_error_recursion (bt bm L2 aold Dold Tg al del0 tt wn qq err Dnew vnew vold xold : ℝ) (hbt : 0 < bt)
    (hbm : 0 < bm) (hL2 : 0 < L2) (haold : 0 < aold) (hDold : 0 < Dold) (hTg : 0 < Tg)
    (hal : 0 < al) (hdel0 : 0 < del0) (htt : 0 < tt) (hwn : 0 < wn) (eqq : qq = L2 * bt / bm)
    (eerr : err = al + del0 * tt - Tg + bt * (Tg - aold - Dold) / bm + wn)
    (eDnew : Dnew = Dold + L2 * err) (evnew : vnew = bt * Dnew / bm - del0)
    (evold : vold = bt * Dold / bm - del0)
    (exold : xold = bt * (aold + Dold - Tg) / bm + Tg - al - del0 * tt) :
    vnew = (-qq) * xold + vold + qq * wn := by
  subst exold evold evnew eDnew eerr eqq
  ring

/-- For G = 2(2p + q)/(p(4 − 2p − q)) with the double controller and G1 = 2/(2 − p) with the single one, the difference G − G1 is 4q/(p(2 − p)(4 − 2p − q)). -/
theorem double_minus_single_ewma_variance_ratio (p q G G1 dG : ℝ) (hp : 0 < p) (hq : 0 < q) (hne : p * (4 - 2 * p - q) ≠ 0)
    (hne1 : 2 - p ≠ 0) (hne2 : p * (2 - p) * (4 - 2 * p - q) ≠ 0)
    (eG : G = 2 * (2 * p + q) / (p * (4 - 2 * p - q))) (eG1 : G1 = 2 / (2 - p))
    (edG : dG = 4 * q / (p * (2 - p) * (4 - 2 * p - q))) :
    G - G1 = dG := by
  subst edG eG1 eG
  grind

end ErrorRecursionsAndVarianceCostOf
